import Mathlib

/-!
# Coagulation kernels and single-sphere half-time for Brownian spheres

Spheres in a dilute, well-mixed suspension in still liquid diffuse independently, feel no force before contact and stick at first contact. A sphere of radius a has the Stokes–Einstein diffusion coefficient kT/(6π·et·a), where kT is the Boltzmann constant times the absolute temperature and et is the viscosity. Two kinds of particle have radii a1, a2 and number concentrations n1, n2. The steady kernel K12, times n1·n2, is the number of encounters between the kinds per volume and time. K0 is the kernel for equal spheres, and Kmix is the kernel for the unequal pair expressed through K0. For coagulation from equal single spheres, M0 is their initial number concentration, every pair of clusters has kernel K0, and ts = 2/(K0·M0) is the half-time of the total particle number.
-/

open Real

namespace CoagulationKernelsAndSingleSphereHalf

/-- With Stokes–Einstein diffusion coefficients, the steady kernel 4π(D₁ + D₂)(a1 + a2) equals 2kT(a1 + a2)²/(3·et·a1·a2). -/
theorem kernel_from_stokes_einstein (kT et a1 a2 K12 : ℝ) (hkT : 0 < kT) (het : 0 < et) (ha1 : 0 < a1) (ha2 : 0 < a2)
    (eK12 : K12 = 4 * π * (kT / (6 * π * et * a1) + kT / (6 * π * et * a2)) * (a1 + a2)) :
    K12 = 2 * kT * (a1 + a2) ^ 2 / (3 * et * a1 * a2) := by
  subst eK12
  field_simp
  ring

/-- For two spheres of the same radius, the steady kernel is 8kT/(3·et), whatever the radius. -/
theorem equal_sphere_kernel_independent_of_radius (kT et a1 : ℝ) (hkT : 0 < kT) (het : 0 < et) (ha1 : 0 < a1) :
    4 * π * (kT / (6 * π * et * a1) + kT / (6 * π * et * a1)) * (a1 + a1) = 8 * kT / (3 * et) := by
  field_simp
  ring

/-- The size factor (a1 + a2)²/(a1·a2) of the kernel equals 4, its value for equal spheres, plus the mismatch term (a1 − a2)²/(a1·a2). -/
theorem size_factor_eq_four_add_mismatch (a1 a2 : ℝ) (ha1 : 0 < a1) (ha2 : 0 < a2) :
    (a1 + a2) ^ 2 / (a1 * a2) = 4 + (a1 - a2) ^ 2 / (a1 * a2) := by
  field_simp
  ring

/-- The concentration of still single spheres, M0/(1 + t/ts)², is half its initial value at the time t = (√2 − 1)·ts. -/
theorem single_spheres_halved_at_sqrt_two_sub_one_ts (K0 M0 ts : ℝ) (hK0 : 0 < K0) (hM0 : 0 < M0)
    (hne : (1 + (√2 - 1) * ts / (2 / (K0 * M0))) ^ 2 ≠ 0) (ets : ts = 2 / (K0 * M0)) :
    M0 / (1 + (√2 - 1) * ts / (2 / (K0 * M0))) ^ 2 = M0 / 2 := by
  subst ets
  grind

/-- For particles of two sizes, the total coagulation rate, summed over like and unlike pairs, equals K0/4 times the sum of (n1 + n2)² and the product (a1·n1 + a2·n2)(n1/a1 + n2/a2). -/
theorem two_size_loss_rate_factorises (a1 a2 n1 n2 K0 Kmix : ℝ) (ha1 : 0 < a1) (ha2 : 0 < a2) (hn1 : 0 < n1) (hn2 : 0 < n2)
    (hK0 : 0 < K0) (eKmix : Kmix = K0 * (a1 + a2) ^ 2 / (4 * a1 * a2)) :
    (K0 * n1 ^ 2 + 2 * Kmix * n1 * n2 + K0 * n2 ^ 2) / 2 = K0 / 4 * ((n1 + n2) ^ 2 + (a1 * n1 + a2 * n2) * (n1 / a1 + n2 / a2)) := by
  subst eKmix
  field_simp
  ring

end CoagulationKernelsAndSingleSphereHalf
